import Mathlib

/-!
# Chemical-mechanical removal of a film: coverage, apparent activation energy and rate sensitivity

A metal surface consists of sites that are either bare or covered by a reacted film. Bare sites become covered with frequency kc, and abrasion clears covered sites with frequency km. The covered fraction is th0 at time zero, tht at time t and ths in the steady state.

In series removal, u is the rate at which a wholly bare surface would be converted, and v the rate at which a wholly covered surface would be cleared. The removal rate is u·v/(u + v), and the apparent activation energy is (Ec·v + Em·u)/(u + v). Ec and Em are the activation energies of the chemical and the mechanical step, per particle.

For comparison, in parallel removal the two processes act side by side and their rates add. These are the Arrhenius rates Rcs and Rms, with constant prefactors Ac and Am, at b = 1/(k_B·T), where T is the surface temperature.
-/

open Real

namespace ChemicalMechanicalRemovalOfAFilm

/-- A covered fraction that relaxes exponentially from th0 toward ths with rate constant kc + km satisfies the surface balance: its time derivative is the conversion rate of bare sites minus the clearing rate of covered sites. -/
theorem exponential_relaxation_satisfies_coverage_balance (kc km t th0 ths tht : ℝ) (hkc : 0 < kc) (hkm : 0 < km) (ht : 0 < t) (hth0 : 0 < th0)
    (eths : ths = kc / (kc + km)) (etht : tht = ths + (th0 - ths) * exp ((-(kc + km)) * t)) :
    deriv (fun t ↦ kc / (kc + km) + (th0 - kc / (kc + km)) * exp ((-(kc + km)) * t)) t = kc * (1 - tht) - km * tht := by
  subst etht eths
  have hder : HasDerivAt (fun t ↦ kc / (kc + km) + (th0 - kc / (kc + km)) * exp ((-(kc + km)) * t)) _ t :=
    (((hasDerivAt_id' _).const_mul (-(kc + km))).exp.const_mul (th0 - kc / (kc + km))).const_add (kc / (kc + km))
  rw [hder.deriv]
  field_simp
  ring

/-- For two Arrhenius processes that remove material in parallel, the apparent activation energy, defined as the negative derivative of the logarithm of the total rate with respect to b, is the mean of Ec and Em weighted by the rates Rcs and Rms. -/
theorem parallel_apparent_energy_eq_rate_weighted_mean (b Ac Am Ec Em Rcs Rms : ℝ) (hb : 0 < b) (hAc : 0 < Ac) (hAm : 0 < Am) (hEc : 0 < Ec)
    (hEm : 0 < Em) (eRcs : Rcs = Ac * exp ((-b) * Ec)) (eRms : Rms = Am * exp ((-b) * Em)) :
    -deriv (fun b ↦ log (Ac * exp ((-b) * Ec) + Am * exp ((-b) * Em))) b = (Ec * Rcs + Em * Rms) / (Rcs + Rms) := by
  subst eRms eRcs
  have hder : HasDerivAt (fun b ↦ log (Ac * exp ((-b) * Ec) + Am * exp ((-b) * Em))) _ b :=
    ((((hasDerivAt_id' _).fun_neg.mul_const Ec).exp.const_mul Ac).fun_add (((hasDerivAt_id' _).fun_neg.mul_const Em).exp.const_mul Am)).log (by positivity)
  rw [hder.deriv]
  ring

/-- With u, Ec and Em fixed, the derivative of the apparent activation energy of series removal with respect to the mechanical capacity v is u·(Ec − Em)/(u + v)². -/
theorem deriv_series_apparent_energy_wrt_mechanical_capacity (Ec Em u v : ℝ) (hEc : 0 < Ec) (hEm : 0 < Em) (hu : 0 < u) (hv : 0 < v) :
    deriv (fun v ↦ (Ec * v + Em * u) / (u + v)) v = u * (Ec - Em) / (u + v) ^ 2 := by
  have hder : HasDerivAt (fun v ↦ (Ec * v + Em * u) / (u + v)) _ v :=
    (((hasDerivAt_id' _).const_mul Ec).add_const (Em * u)).fun_div ((hasDerivAt_id' _).const_add u) (by positivity)
  rw [hder.deriv]
  ring

/-- With u fixed, the logarithmic derivative of the series removal rate with respect to the logarithm of the mechanical capacity v is u/(u + v). -/
theorem log_sensitivity_of_series_rate_to_mechanical_capacity (u v : ℝ) (hu : 0 < u) (hv : 0 < v) :
    v * deriv (fun v ↦ log (u * v / (u + v))) v = u / (u + v) := by
  have hder : HasDerivAt (fun v ↦ log (u * v / (u + v))) _ v :=
    (((hasDerivAt_id' _).const_mul u).fun_div ((hasDerivAt_id' _).const_add u) (by positivity)).log (by positivity)
  rw [hder.deriv]
  field_simp
  ring

end ChemicalMechanicalRemovalOfAFilm
